import Mathlib

/-!
# Spin readout by tunnelling in a quantum dot: populations, visibility and rate ratio

An electron in a Si/SiGe dot occupies the upper (up) or lower (down) Zeeman level. Rates are constant: down tunnels to a reservoir at rate p, up tunnels at rate p + d, and up relaxes to down at rate w, with p, d, w > 0 and no excitation. Ks = p + d + w is the total decay rate of up. For an electron prepared up, pu and pd are the up and down populations at time t. One prepared down survives with probability exp(−pt). With ideal detection, the visibility Vsym is the survival probability starting from down minus that starting from up.

For a thermal reservoir at temperature T with Fermi level midway between the levels, z = E_Z/(2k_BT), where E_Z is the Zeeman splitting. Each tunnel rate is a spin-independent bare rate times the probability that the reservoir state is empty.
-/

open Real

namespace SpinReadoutByTunnellingInA

/-- The up population pu = exp(−Ks·t) has time derivative −Ks·pu. -/
theorem up_population_satisfies_rate_equation (t p d w Ks pu : ℝ) (ht : 0 < t) (hp : 0 < p) (hd : 0 < d) (hw : 0 < w)
    (eKs : Ks = p + d + w) (epu : pu = exp ((-Ks) * t)) :
    deriv (fun t ↦ exp ((-(p + d + w)) * t)) t = (-Ks) * pu := by
  subst epu eKs
  have hder : HasDerivAt (fun t ↦ exp ((-(p + d + w)) * t)) _ t :=
    ((hasDerivAt_id' _).const_mul (-(p + d + w))).exp
  rw [hder.deriv]
  ring

/-- The down population pd = w/(Ks − p)·(exp(−pt) − exp(−Ks·t)) has time derivative w·pu − p·pd, the gain by relaxation minus the loss by tunnelling. -/
theorem down_population_satisfies_rate_equation (t p d w Ks pd pu : ℝ) (ht : 0 < t) (hp : 0 < p) (hd : 0 < d) (hw : 0 < w)
    (hne : Ks - p ≠ 0) (hne1 : p + d + w - p ≠ 0) (eKs : Ks = p + d + w)
    (epd : pd = w / (Ks - p) * (exp ((-p) * t) - exp ((-Ks) * t)))
    (epu : pu = exp ((-Ks) * t)) :
    deriv (fun t ↦ w / (p + d + w - p) * (exp ((-p) * t) - exp ((-(p + d + w)) * t))) t = w * pu - p * pd := by
  subst epu epd eKs
  have hder : HasDerivAt (fun t ↦ w / (p + d + w - p) * (exp ((-p) * t) - exp ((-(p + d + w)) * t))) _ t :=
    (((hasDerivAt_id' _).const_mul (-p)).exp.fun_sub ((hasDerivAt_id' _).const_mul (-(p + d + w))).exp).const_mul (w / (p + d + w - p))
  rw [hder.deriv]
  field_simp
  ring

/-- The expression for the down population of an electron prepared up vanishes at t = 0. -/
theorem down_population_initially_zero (p d w : ℝ) (hp : 0 < p) (hd : 0 < d) (hw : 0 < w) (hne : p + d + w - p ≠ 0) :
    w / (p + d + w - p) * (exp ((-p) * 0) - exp ((-(p + d + w)) * 0)) = 0 := by
  ring

/-- The survival probability exp(−pt) starting from down, minus the survival probability pu + pd starting from up, equals Vsym = d/(Ks − p)·(exp(−pt) − exp(−Ks·t)). -/
theorem visibility_eq_difference_of_exponentials (t p d w Ks Vsym pd pu : ℝ) (ht : 0 < t) (hp : 0 < p) (hd : 0 < d) (hw : 0 < w)
    (hne : Ks - p ≠ 0) (eKs : Ks = p + d + w)
    (eVsym : Vsym = d / (Ks - p) * (exp ((-p) * t) - exp ((-Ks) * t)))
    (epd : pd = w / (Ks - p) * (exp ((-p) * t) - exp ((-Ks) * t)))
    (epu : pu = exp ((-Ks) * t)) :
    exp ((-p) * t) - pu - pd = Vsym := by
  subst epu epd eVsym eKs
  field_simp
  ring

/-- The Fermi probability that a reservoir state is empty at the up level, divided by that at the down level, equals exp(z). -/
theorem empty_state_probability_ratio_eq_exp (z : ℝ) (hz : 0 < z) (hne : 1 - 1 / (1 + exp (-z)) ≠ 0) :
    (1 - 1 / (1 + exp z)) / (1 - 1 / (1 + exp (-z))) = exp z := by
  simp only [Real.exp_add, Real.exp_sub, Real.exp_neg]
  field_simp
  ring

end SpinReadoutByTunnellingInA
